import Mathlib

/-!
# Sheet field and efficiency factor of a transit-time diode

In a plane transit-time diode, a thin sheet of carriers crosses a drift layer of width L and constant permittivity ep at constant speed, once per period of the alternating voltage. X is the distance of the sheet from the injection plane, and s is the magnitude of its charge per area. The sheet's own field is given as force per magnitude of carrier charge, positive towards the collecting contact: −(s/ep)(1 − X/L) behind the sheet and (s/ep)(X/L) ahead of it.

The transit angle x is the angular frequency times the transit time, at most 2π. The sheet starts at the positive crest of the sinusoidal part of the voltage. The efficiency is then the alternating voltage amplitude divided by the dc voltage, times the factor −sin x / x.
-/

open Real

namespace SheetFieldAndEfficiencyFactorOf

/-- The sheet's own force per magnitude of carrier charge is larger ahead of the sheet than behind it by s/ep, the magnitude of the charge per area divided by the permittivity. -/
theorem sheet_field_jump (L X s ep : ℝ) (hL : 0 < L) (hX : 0 < X) (hs : 0 < s) (hep : 0 < ep) :
    s / ep * X / L + s / ep * (1 - X / L) = s / ep := by
  ring

/-- The sheet's own field behind it times X, plus the field ahead of it times L − X, is zero. The sheet's own field thus adds no voltage across the drift layer. -/
theorem sheet_field_zero_voltage (L X s ep : ℝ) (hL : 0 < L) (hX : 0 < X) (hs : 0 < s) (hep : 0 < ep) :
    (-s) / ep * (1 - X / L) * X + s / ep * X / L * (L - X) = 0 := by
  field_simp
  ring

/-- For injection at the voltage crest, the derivative of the efficiency factor −sin x / x with respect to the transit angle x is (sin x − x cos x) / x². -/
theorem deriv_efficiency_factor_crest_injection (x : ℝ) (hx : 0 < x) :
    deriv (fun x ↦ (-sin x) / x) x = (sin x - x * cos x) / x ^ 2 := by
  have hder : HasDerivAt (fun x ↦ (-sin x) / x) _ x :=
    (hasDerivAt_id' _).sin.fun_neg.fun_div (hasDerivAt_id' _) (by positivity)
  rw [hder.deriv]
  ring

/-- The numerator sin x − x cos x of the efficiency factor's derivative has itself the derivative x sin x with respect to the transit angle x. -/
theorem deriv_numerator_of_efficiency_slope (x : ℝ) (hx : 0 < x) :
    deriv (fun x ↦ sin x - x * cos x) x = x * sin x := by
  have hder : HasDerivAt (fun x ↦ sin x - x * cos x) _ x :=
    (hasDerivAt_id' _).sin.fun_sub ((hasDerivAt_id' _).fun_mul (hasDerivAt_id' _).cos)
  rw [hder.deriv]
  ring

end SheetFieldAndEfficiencyFactorOf
